import Mathlib

/-!
# An electron in blackbody radiation: thermal photon self-energy and the ratio of velocity to momentum

An electron moves through blackbody radiation much colder than its zero-temperature mass m. Units are ħ = c = k_B = 1, and e is the Heaviside–Lorentz charge.

In the first theorem, a is the Minkowski product p·k of the electron's four-momentum p (p² = m²) and a thermal photon's four-momentum k (k² = 0). Between spinors normalised to ūu = 2m, the one-loop photon part of the thermal self-energy contains the fraction (4a − 4m²)/(2a). The roots k and −k enter with equal weight.

In the second theorem, a is instead e², Ts is the temperature, pz is the magnitude of the electron's momentum, and En is its energy. The one-loop dispersion relation En = √(pz² + m² + a·Ts²/6), with thermal electrons and positrons neglected, is taken as a premise. The velocity is dEn/dpz, and the angular cyclotron frequency in a magnetic field B is eB·(dEn/dpz)/pz.
-/

open Real

namespace AnElectronInBlackbodyRadiationThermal

/-- For positive m and a = p·k, the on-shell self-energy fraction (4a − 4m²)/(2a) and its counterpart under k → −k add up to 4, independent of p·k and of the mass. -/
theorem paired_photon_roots_sum_to_four (m a : ℝ) (hm : 0 < m) (ha : 0 < a) (hne : (-2) * a ≠ 0) :
    (4 * a - 4 * m ^ 2) / (2 * a) + ((-4) * a - 4 * m ^ 2) / ((-2) * a) = 4 := by
  field_simp
  ring

/-- For the thermal dispersion relation En = √(pz² + m² + a·Ts²/6), with m, Ts, pz and a = e² positive, the velocity dEn/dpz divided by the momentum pz equals 1/En. -/
theorem velocity_over_momentum_eq_inverse_energy (m Ts pz a En : ℝ) (hm : 0 < m) (hTs : 0 < Ts) (hpz : 0 < pz) (ha : 0 < a)
    (eEn : En = √(pz ^ 2 + m ^ 2 + a * Ts ^ 2 / 6)) :
    deriv (fun pz ↦ √(pz ^ 2 + m ^ 2 + a * Ts ^ 2 / 6)) pz / pz = 1 / En := by
  subst eEn
  have hder : HasDerivAt (fun pz ↦ √(pz ^ 2 + m ^ 2 + a * Ts ^ 2 / 6)) _ pz :=
    ((((hasDerivAt_id' _).fun_pow 2).add_const (m ^ 2)).add_const (a * Ts ^ 2 / 6)).sqrt (by positivity)
  rw [hder.deriv]
  field_simp
  ring

end AnElectronInBlackbodyRadiationThermal
